import Mathlib

/-!
# Infrared absorption and depolarization in an adsorbed layer

Identical upright molecules, treated as point dipoles, form a layer on a perfectly conducting metal. p-polarized light of angular frequency w and field amplitude Ein arrives at the angle ph from the surface normal. The normal field that drives the layer has amplitude 2 · Ein · sin ph. The coverage, th or t, is the occupied fraction of sites, and ns is the number of molecules per area in the full layer. ee is the vacuum permittivity and cc the speed of light. Q is the imaginary part of p/(4π · ee · E₀), with p the dipole of a molecule and E₀ the driving field.

In mean field, the integrated band intensity is t/(1 + k · t)² in units of its initial slope in t. Here k = aₑ · U, where aₑ is the electronic polarizability volume of a molecule and −U · p/(4π · ee) is the field of all neighbours and their images at a site of the full layer.
-/

open Real

namespace InfraredAbsorptionAndDepolarizationInAn

/-- The power absorbed by the layer per area, divided by the incident power per surface area, equals 16π · ns · th · (sin² ph / cos ph) · (w/cc) · Q. -/
theorem absorbed_fraction_eq_absorbed_over_incident_power (w th ns ee cc Ein ph Q : ℝ) (hw : 0 < w) (hth : 0 < th) (hns : 0 < ns) (hee : 0 < ee)
    (hcc : 0 < cc) (hEin : 0 < Ein) (hph : 0 < ph) (hQ : 0 < Q)
    (hne : ee * cc * Ein ^ 2 * cos ph / 2 ≠ 0) (hne1 : cos ph ≠ 0) :
    th * ns * 2 * π * ee * w * Q * (2 * Ein * sin ph) ^ 2 / (ee * cc * Ein ^ 2 * cos ph / 2) = 16 * π * ns * th * (sin ph) ^ 2 / cos ph * w / cc * Q := by
  field_simp
  ring

/-- The derivative of the integrated intensity t/(1 + k · t)² with respect to the coverage t is (1 − k · t)/(1 + k · t)³. -/
theorem deriv_integrated_intensity_wrt_coverage (t k : ℝ) (ht : 0 < t) (hk : 0 < k) :
    deriv (fun t ↦ t / (1 + k * t) ^ 2) t = (1 - k * t) / (1 + k * t) ^ 3 := by
  have hder : HasDerivAt (fun t ↦ t / (1 + k * t) ^ 2) _ t :=
    (hasDerivAt_id' _).fun_div ((((hasDerivAt_id' _).const_mul k).const_add 1).fun_pow 2) (by positivity)
  rw [hder.deriv]
  field_simp
  ring

end InfraredAbsorptionAndDepolarizationInAn
